import Mathlib

/-!
# Titration curve of a polymer chain with neighbour repulsion

A linear chain of identical acidic groups is in equilibrium with an ideal aqueous base at temperature T. Each adjacent pair of ionised groups costs an energy E ≥ 0; other groups do not interact. Write u = exp(−E/kT), with k Boltzmann's constant, and z = Kₐ/a_H, the intrinsic acid constant divided by the proton activity.

The transfer matrix, with rows (1, √z) and (√z, uz), has eigenvalues λ± = (1 + uz ± D)/2, where D = √((1 − uz)² + 4z) is their gap. The distance from half ionisation is x = ln(uz), so dx = d ln z = d ln[OH⁻]. The long chain's ionised fraction is α(x) = (1 + sinh(x/2)/√(sinh²(x/2) + 1/u))/2; alx is α(x), and sl is the slope dα/dx. Finally, rr = (√u − 1)/(√u + 1) is the ratio λ₋/λ₊ at x = 0.
-/

open Real

namespace TitrationCurveOfAPolymerChain

/-- At fixed u, the derivative of the eigenvalue gap D with respect to ln z is z·dD/dz = (uz(uz − 1) + 2z)/D. -/
theorem eigenvalue_gap_derivative_wrt_log_z (z u D : ℝ) (hz : 0 < z) (hu : 0 < u) (hne : D ≠ 0) (eD : D = √((1 - u * z) ^ 2 + 4 * z)) :
    z * deriv (fun z ↦ √((1 - u * z) ^ 2 + 4 * z)) z = (u * z * (u * z - 1) + 2 * z) / D := by
  subst eD
  have hder : HasDerivAt (fun z ↦ √((1 - u * z) ^ 2 + 4 * z)) _ z :=
    (((((hasDerivAt_id' _).const_mul u).const_sub 1).fun_pow 2).fun_add ((hasDerivAt_id' _).const_mul 4)).sqrt (by positivity)
  rw [hder.deriv]
  ring

/-- At fixed u, the derivative of the larger eigenvalue λ₊ = (1 + uz + D)/2 with respect to ln z is z·dλ₊/dz = (uz(D + uz − 1) + 2z)/(2D). -/
theorem larger_eigenvalue_derivative_wrt_log_z (z u D : ℝ) (hz : 0 < z) (hu : 0 < u) (hne : 2 * D ≠ 0)
    (eD : D = √((1 - u * z) ^ 2 + 4 * z)) :
    z * deriv (fun z ↦ (1 + u * z + √((1 - u * z) ^ 2 + 4 * z)) / 2) z = (u * z * (D + u * z - 1) + 2 * z) / (2 * D) := by
  subst eD
  have hder : HasDerivAt (fun z ↦ (1 + u * z + √((1 - u * z) ^ 2 + 4 * z)) / 2) _ z :=
    ((((hasDerivAt_id' _).const_mul u).const_add 1).fun_add ((((((hasDerivAt_id' _).const_mul u).const_sub 1).fun_pow 2).fun_add ((hasDerivAt_id' _).const_mul 4)).sqrt (by positivity))).div_const 2
  rw [hder.deriv]
  field_simp
  ring

/-- The titration curve of the long chain is point-symmetric about half ionisation: α(−x) = 1 − α(x). -/
theorem titration_curve_symmetric_about_midpoint (u x alx : ℝ) (hu : 0 < u) (hne : √((sinh (x / 2)) ^ 2 + 1 / u) ≠ 0)
    (hne1 : √((sinh ((-x) / 2)) ^ 2 + 1 / u) ≠ 0)
    (ealx : alx = (1 + sinh (x / 2) / √((sinh (x / 2)) ^ 2 + 1 / u)) / 2) :
    (1 + sinh ((-x) / 2) / √((sinh ((-x) / 2)) ^ 2 + 1 / u)) / 2 = 1 - alx := by
  subst ealx
  simp only [Real.sinh_eq, Real.cosh_eq, Real.tanh_eq_sinh_div_cosh]
  field_simp
  ring

/-- At fixed u, the slope of the long chain's titration curve is dα/dx = cosh(x/2)/(4u·(sinh²(x/2) + 1/u)^(3/2)). -/
theorem titration_curve_slope (u x sl : ℝ) (hu : 0 < u) (hne : 4 * u * (√((sinh (x / 2)) ^ 2 + 1 / u)) ^ 3 ≠ 0)
    (hne1 : √((sinh (x / 2)) ^ 2 + 1 / u) ≠ 0)
    (esl : sl = cosh (x / 2) / (4 * u * (√((sinh (x / 2)) ^ 2 + 1 / u)) ^ 3)) :
    deriv (fun x ↦ (1 + sinh (x / 2) / √((sinh (x / 2)) ^ 2 + 1 / u)) / 2) x = sl := by
  subst esl
  have hder : HasDerivAt (fun x ↦ (1 + sinh (x / 2) / √((sinh (x / 2)) ^ 2 + 1 / u)) / 2) _ x :=
    ((((hasDerivAt_id' _).div_const 2).sinh.fun_div (((((hasDerivAt_id' _).div_const 2).sinh.fun_pow 2).add_const (1 / u)).sqrt (by positivity)) hne1).const_add 1).div_const 2
  rw [hder.deriv]
  grind

/-- The expression (1 + rr)/(4(1 − rr)), which is the midpoint slope written in terms of the eigenvalue ratio rr, equals √u/4. -/
theorem midpoint_slope_expression_eq_sqrt_u_div_four (u rr : ℝ) (hu : 0 < u) (hne : 4 * (1 - rr) ≠ 0) (err : rr = (√u - 1) / (√u + 1)) :
    (1 + rr) / (4 * (1 - rr)) = √u / 4 := by
  subst err
  field_simp
  ring

end TitrationCurveOfAPolymerChain
